import Mathlib

/-!
# Maxwell–Wagner relaxation of a two-layer dielectric

Two planar layers with constant permittivities ε_i, conductivities s_i, thicknesses d_i and no volume charge lie in series between ideal electrodes. The uncharged stack is stepped to voltage V at time t = 0; fields are quasi-static.

y1, y2 are the capacitances per area ε_i/d_i, and w1, w2 the conductances per area s_i/d_i; only in the theorem with thicknesses th1, th2 do they mean ε_i and s_i themselves. Further, sC = y1+y2, sa = y2/sC, sb = w2/(w1+w2), sd = sb−sa, and stau = sC/(w1+w2) is the relaxation time. Layer 1's share of V is taken as sf = sb−sd·exp(−t/stau), running from sa to sb.

fwq is the prompt electrode charge, fws the steady current and fwr the amplitude of the decaying current, each per area and divided by V; their closed forms are hypotheses.
-/

open Real

namespace MaxwellWagnerRelaxationOfATwo

/-- The interface charge per area and unit voltage, given by the jump y2·(1 − sf) − y1·sf in electric displacement, equals sC·(sa − sf). -/
theorem interface_charge_from_voltage_share (y1 y2 w1 w2 t sC sa sb sd stau sf : ℝ) (hy1 : 0 < y1) (hy2 : 0 < y2) (hw1 : 0 < w1)
    (hw2 : 0 < w2) (ht : 0 < t) (esC : sC = y1 + y2) (esa : sa = y2 / (y1 + y2))
    (esb : sb = w2 / (w1 + w2)) (esd : sd = sb - sa) (estau : stau = (y1 + y2) / (w1 + w2))
    (esf : sf = sb - sd * exp ((-t) / stau)) :
    y2 * (1 - sf) - y1 * sf = sC * (sa - sf) := by
  subst esf estau esd esb esa esC
  field_simp
  ring

/-- The conduction current density in layer 1 minus that in layer 2, per unit voltage, equals (w1 + w2)·(sf − sb). -/
theorem net_conduction_current_into_interface (y1 y2 w1 w2 t sb sa sd stau sf : ℝ) (hy1 : 0 < y1) (hy2 : 0 < y2) (hw1 : 0 < w1)
    (hw2 : 0 < w2) (ht : 0 < t) (esb : sb = w2 / (w1 + w2)) (esa : sa = y2 / (y1 + y2))
    (esd : sd = sb - sa) (estau : stau = (y1 + y2) / (w1 + w2))
    (esf : sf = sb - sd * exp ((-t) / stau)) :
    w1 * sf - w2 * (1 - sf) = (w1 + w2) * (sf - sb) := by
  subst esf estau esd esa esb
  field_simp
  ring

/-- Here y1, y2 are the permittivities, w1, w2 the conductivities and th1, th2 the thicknesses. The relaxation time, the summed capacitances over the summed conductances, equals (y1·th2 + y2·th1)/(w1·th2 + w2·th1). -/
theorem relaxation_time_from_layer_parameters (y1 y2 w1 w2 th1 th2 : ℝ) (hy1 : 0 < y1) (hy2 : 0 < y2) (hw1 : 0 < w1) (hw2 : 0 < w2)
    (hth1 : 0 < th1) (hth2 : 0 < th2) :
    (y1 / th1 + y2 / th2) / (w1 / th1 + w2 / th2) = (y1 * th2 + y2 * th1) / (w1 * th2 + w2 * th1) := by
  field_simp

/-- For t > 0, the conduction plus displacement current density in layer 1, per unit voltage, equals (sC/stau)·(sb·(1 − sb) + sd²·exp(−t/stau)), a steady term plus a decaying one. -/
theorem total_current_in_layer_one (y1 y2 w1 w2 t sC sb sa sd stau sf : ℝ) (hy1 : 0 < y1) (hy2 : 0 < y2) (hw1 : 0 < w1)
    (hw2 : 0 < w2) (ht : 0 < t) (esC : sC = y1 + y2) (esb : sb = w2 / (w1 + w2))
    (esa : sa = y2 / (y1 + y2)) (esd : sd = sb - sa) (estau : stau = (y1 + y2) / (w1 + w2))
    (esf : sf = sb - sd * exp ((-t) / stau)) :
    w1 * sf + y1 * deriv (fun t ↦ w2 / (w1 + w2) - (w2 / (w1 + w2) - y2 / (y1 + y2)) * exp ((-t) / ((y1 + y2) / (w1 + w2)))) t = sC / stau * (sb * (1 - sb) + sd ^ 2 * exp ((-t) / stau)) := by
  subst esf estau esd esa esb esC
  have hder : HasDerivAt (fun t ↦ w2 / (w1 + w2) - (w2 / (w1 + w2) - y2 / (y1 + y2)) * exp ((-t) / ((y1 + y2) / (w1 + w2)))) _ t :=
    (((hasDerivAt_id' _).fun_neg.div_const ((y1 + y2) / (w1 + w2))).exp.const_mul (w2 / (w1 + w2) - y2 / (y1 + y2))).const_sub (w2 / (w1 + w2))
  rw [hder.deriv]
  field_simp
  ring

/-- For t > 0, the conduction plus displacement current density per unit voltage in layer 2, whose voltage share is 1 − sf, equals (sC/stau)·(sb·(1 − sb) + sd²·exp(−t/stau)), the same expression as in layer 1. -/
theorem total_current_in_layer_two (y1 y2 w1 w2 t sC sb sa sd stau sf : ℝ) (hy1 : 0 < y1) (hy2 : 0 < y2) (hw1 : 0 < w1)
    (hw2 : 0 < w2) (ht : 0 < t) (esC : sC = y1 + y2) (esb : sb = w2 / (w1 + w2))
    (esa : sa = y2 / (y1 + y2)) (esd : sd = sb - sa) (estau : stau = (y1 + y2) / (w1 + w2))
    (esf : sf = sb - sd * exp ((-t) / stau)) :
    w2 * (1 - sf) + y2 * deriv (fun t ↦ 1 - (w2 / (w1 + w2) - (w2 / (w1 + w2) - y2 / (y1 + y2)) * exp ((-t) / ((y1 + y2) / (w1 + w2))))) t = sC / stau * (sb * (1 - sb) + sd ^ 2 * exp ((-t) / stau)) := by
  subst esf estau esd esa esb esC
  have hder : HasDerivAt (fun t ↦ 1 - (w2 / (w1 + w2) - (w2 / (w1 + w2) - y2 / (y1 + y2)) * exp ((-t) / ((y1 + y2) / (w1 + w2))))) _ t :=
    ((((hasDerivAt_id' _).fun_neg.div_const ((y1 + y2) / (w1 + w2))).exp.const_mul (w2 / (w1 + w2) - y2 / (y1 + y2))).const_sub (w2 / (w1 + w2))).const_sub 1
  rw [hder.deriv]
  field_simp
  ring

/-- The prompt charge per area and unit voltage, given by the series capacitance y1·y2/(y1 + y2), equals sC·sa·(1 − sa). -/
theorem prompt_charge_from_initial_share (y1 y2 fwq sC sa : ℝ) (hy1 : 0 < y1) (hy2 : 0 < y2) (efwq : fwq = y1 * y2 / (y1 + y2))
    (esC : sC = y1 + y2) (esa : sa = y2 / (y1 + y2)) :
    fwq = sC * sa * (1 - sa) := by
  subst esa esC efwq
  field_simp
  ring

/-- The steady current density per unit voltage, given by the series conductance w1·w2/(w1 + w2), times the relaxation time equals sC·sb·(1 − sb). -/
theorem steady_current_times_relaxation_time (y1 y2 w1 w2 fws sC sb stau : ℝ) (hy1 : 0 < y1) (hy2 : 0 < y2) (hw1 : 0 < w1)
    (hw2 : 0 < w2) (efws : fws = w1 * w2 / (w1 + w2)) (esC : sC = y1 + y2)
    (esb : sb = w2 / (w1 + w2)) (estau : stau = (y1 + y2) / (w1 + w2)) :
    fws * stau = sC * sb * (1 - sb) := by
  subst estau esb esC efws
  field_simp
  ring

/-- The amplitude of the decaying current density per unit voltage, given as (y1·w2 − y2·w1)²/((y1 + y2)²·(w1 + w2)), times the relaxation time equals sC·sd². -/
theorem transient_amplitude_times_relaxation_time (y1 y2 w1 w2 fwr sC sa sb sd stau : ℝ) (hy1 : 0 < y1) (hy2 : 0 < y2) (hw1 : 0 < w1)
    (hw2 : 0 < w2) (efwr : fwr = (y1 * w2 - y2 * w1) ^ 2 / ((y1 + y2) ^ 2 * (w1 + w2)))
    (esC : sC = y1 + y2) (esa : sa = y2 / (y1 + y2)) (esb : sb = w2 / (w1 + w2))
    (esd : sd = sb - sa) (estau : stau = (y1 + y2) / (w1 + w2)) :
    fwr * stau = sC * sd ^ 2 := by
  subst estau esd esb esa esC efwr
  field_simp
  ring

/-- Per area and unit voltage, the prompt charge minus the relaxation time multiplied by the sum of the steady current and the decaying current's amplitude equals sC·sd·(2·sa − 1). -/
theorem prompt_charge_minus_current_terms (y1 y2 w1 w2 fwq fwr fws sC sa sb sd stau : ℝ) (hy1 : 0 < y1) (hy2 : 0 < y2)
    (hw1 : 0 < w1) (hw2 : 0 < w2) (efwq : fwq = y1 * y2 / (y1 + y2))
    (efwr : fwr = (y1 * w2 - y2 * w1) ^ 2 / ((y1 + y2) ^ 2 * (w1 + w2)))
    (efws : fws = w1 * w2 / (w1 + w2)) (esC : sC = y1 + y2) (esa : sa = y2 / (y1 + y2))
    (esb : sb = w2 / (w1 + w2)) (esd : sd = sb - sa) (estau : stau = (y1 + y2) / (w1 + w2)) :
    fwq - fws * stau - fwr * stau = sC * sd * (2 * sa - 1) := by
  subst estau esd esb esa esC efws efwr efwq
  field_simp
  ring

end MaxwellWagnerRelaxationOfATwo
